import Mathlib

/-!
# Capacitance and angular energy derivative of a staggered vertical-comb scanner

A scanner mirror rotates by the angle th (in radians) about its torsion axis and can shift by y along that axis. It carries n moving fingers, each between two fixed fingers, with side gaps g − y and g + y; g is the side gap in the centred position. The overlap area of two neighbouring faces is a·th, so a is the overlap area per radian. The field is that of parallel plates, confined to the overlap, in a medium of permittivity eps. Cap is the capacitance of the comb between moving and fixed fingers. The suspension is linear, with torsional stiffness kt and lateral stiffness ky. The voltage v is held fixed, and the total energy comprises the suspension, the field and the voltage source, up to a constant.
-/

open Real

namespace CapacitanceAndAngularEnergyDerivativeOf

/-- The capacitances of the two side gaps g − y and g + y, summed over all n moving fingers, give 2·n·eps·a·th·g / (g² − y²). -/
theorem comb_capacitance_of_two_side_gaps (th y g n eps a Cap : ℝ) (hth : 0 < th) (hy : 0 < y) (hg : 0 < g) (hn : 0 < n)
    (heps : 0 < eps) (ha : 0 < a) (hne : g - y ≠ 0) (hne1 : g ^ 2 - y ^ 2 ≠ 0)
    (eCap : Cap = n * eps * a * th * (1 / (g - y) + 1 / (g + y))) :
    Cap = 2 * n * eps * a * th * g / (g ^ 2 - y ^ 2) := by
  subst eCap
  field_simp
  ring

/-- At zero lateral shift and fixed voltage, the derivative of the total energy with respect to the angle th is kt·th − n·eps·a·v²/g. -/
theorem angular_derivative_of_energy_at_centre (th g kt ky v n eps a : ℝ) (hth : 0 < th) (hg : 0 < g) (hkt : 0 < kt) (hky : 0 < ky)
    (hv : 0 < v) (hn : 0 < n) (heps : 0 < eps) (ha : 0 < a) (hne : g - 0 ≠ 0)
    (hne1 : g + 0 ≠ 0) :
    deriv (fun th ↦ kt * th ^ 2 / 2 + ky * 0 ^ 2 / 2 - n * eps * a * th * (1 / (g - 0) + 1 / (g + 0)) * v ^ 2 / 2) th = kt * th - n * eps * a * v ^ 2 / g := by
  have hder : HasDerivAt (fun th ↦ kt * th ^ 2 / 2 + ky * 0 ^ 2 / 2 - n * eps * a * th * (1 / (g - 0) + 1 / (g + 0)) * v ^ 2 / 2) _ th :=
    (((((hasDerivAt_id' _).fun_pow 2).const_mul kt).div_const 2).add_const (ky * 0 ^ 2 / 2)).fun_sub (((((hasDerivAt_id' _).const_mul (n * eps * a)).mul_const (1 / (g - 0) + 1 / (g + 0))).mul_const (v ^ 2)).div_const 2)
  rw [hder.deriv]
  ring

end CapacitanceAndAngularEnergyDerivativeOf
